import Mathlib

/-!
# Current return in a superconducting nanowire and error propagation for its gap factor

A superconducting nanowire has healed from a resistive hotspot, and current returns to it from a parallel load. A constant source current i1 feeds both. The wire has no resistance and a constant kinetic inductance Ls, the load has resistance Rl, and there is no other reactance. The time since healing is x, the wire current at healing is i0, and the wire current at time x is cur.

The decay rate p1 = Rl/Ls of the load voltage, measured from the pulse, serves to infer the energy gap Δ = (ħl/π)·g of a dirty-limit wire of exact length l, at low frequency and low temperature. Here g = p1·p2/(p3·p4), with the normal-state sheet resistance p2, the wire width p3 and the load resistance p4 (the same quantity as Rl). The standard errors of p1 to p4 are d1 to d4, and the errors are independent.
-/

open Real

namespace CurrentReturnInASuperconductingNanowire

/-- For the exponential return of the wire current, the inductive voltage across the wire equals the load resistance times the load current i1 - cur. -/
theorem exponential_current_return_satisfies_circuit_equation (x Ls Rl i1 i0 cur : ℝ) (hx : 0 < x) (hLs : 0 < Ls) (hRl : 0 < Rl) (hi1 : 0 < i1)
    (hi0 : 0 < i0) (ecur : cur = i1 - (i1 - i0) * exp ((-Rl) * x / Ls)) :
    Ls * deriv (fun x ↦ i1 - (i1 - i0) * exp ((-Rl) * x / Ls)) x = Rl * (i1 - cur) := by
  subst ecur
  have hder : HasDerivAt (fun x ↦ i1 - (i1 - i0) * exp ((-Rl) * x / Ls)) _ x :=
    ((((hasDerivAt_id' _).const_mul (-Rl)).div_const Ls).exp.const_mul (i1 - i0)).const_sub i1
  rw [hder.deriv]
  field_simp
  ring

/-- At time zero, the expression for the exponential return of the wire current equals i0. -/
theorem exponential_current_return_at_time_zero_eq_initial_current (Ls Rl i1 i0 : ℝ) (hLs : 0 < Ls) (hRl : 0 < Rl) (hi1 : 0 < i1) (hi0 : 0 < i0) :
    i1 - (i1 - i0) * exp ((-Rl) * 0 / Ls) = i0 := by
  norm_num

/-- The first-order variance of the factor g, for independent errors in p1 to p4, equals g² times the sum of the squares of their four relative standard errors. -/
theorem gap_factor_variance_eq_sq_mul_sum_sq_relative_errors (p1 p2 p3 p4 d1 d2 d3 d4 g : ℝ) (hp1 : 0 < p1) (hp2 : 0 < p2) (hp3 : 0 < p3)
    (hp4 : 0 < p4) (hd1 : 0 < d1) (hd2 : 0 < d2) (hd3 : 0 < d3) (hd4 : 0 < d4)
    (eg : g = p1 * p2 / (p3 * p4)) :
    (deriv (fun p1 ↦ p1 * p2 / (p3 * p4)) p1 * d1) ^ 2 + (deriv (fun p2 ↦ p1 * p2 / (p3 * p4)) p2 * d2) ^ 2 + (deriv (fun p3 ↦ p1 * p2 / (p3 * p4)) p3 * d3) ^ 2 + (deriv (fun p4 ↦ p1 * p2 / (p3 * p4)) p4 * d4) ^ 2 = g ^ 2 * ((d1 / p1) ^ 2 + (d2 / p2) ^ 2 + (d3 / p3) ^ 2 + (d4 / p4) ^ 2) := by
  subst eg
  have hder1 : HasDerivAt (fun p1 ↦ p1 * p2 / (p3 * p4)) _ p1 :=
    ((hasDerivAt_id' _).mul_const p2).div_const (p3 * p4)
  have hder2 : HasDerivAt (fun p2 ↦ p1 * p2 / (p3 * p4)) _ p2 :=
    ((hasDerivAt_id' _).const_mul p1).div_const (p3 * p4)
  have hder3 : HasDerivAt (fun p3 ↦ p1 * p2 / (p3 * p4)) _ p3 :=
    (hasDerivAt_const _ (p1 * p2)).fun_div ((hasDerivAt_id' _).mul_const p4) (by positivity)
  have hder4 : HasDerivAt (fun p4 ↦ p1 * p2 / (p3 * p4)) _ p4 :=
    (hasDerivAt_const _ (p1 * p2)).fun_div ((hasDerivAt_id' _).const_mul p3) (by positivity)
  rw [hder1.deriv, hder2.deriv, hder3.deriv, hder4.deriv]
  field_simp
  ring

end CurrentReturnInASuperconductingNanowire
